import Mathlib

/-!
# Diamagnetic hydrogen: kinetic energy in the symmetric gauge and radial momentum of the perpendicular orbit

A nonrelativistic, spinless electron moves in the field of a fixed charge +e and a uniform magnetic field B along z. In atomic units, gs = B/B₀ (B₀ = ħ/(ea₀²)) is the cyclotron frequency; x, y are coordinates, px, py, pz are canonical momenta, and Lz = x·py − y·px. The symmetric gauge has A = (−gs·y/2, gs·x/2, 0).

For Lz = 0, measuring lengths in units of gs^(−2/3), momenta in gs^(1/3) and energies in gs^(2/3) removes the field from the classical Hamiltonian. On the orbit in the plane z = 0, rho is the scaled distance from the field axis, and the scaled radial momentum p obeys p² = 2ε + 2/rho − rho²/4, where ε is the scaled energy. The turning point rm is the value of rho where p vanishes, so ε = rm²/8 − 1/rm.
-/

open Real

namespace DiamagneticHydrogenKineticEnergyInThe

/-- In the symmetric gauge, the kinetic energy is the sum of the field-free term (px² + py² + pz²)/2, the paramagnetic term gs·Lz/2 and the diamagnetic term gs²(x² + y²)/8. This is stated for positive x, y, px, py, pz and gs. -/
theorem kinetic_energy_expansion_in_symmetric_gauge (x y px py pz gs : ℝ) (hx : 0 < x) (hy : 0 < y) (hpx : 0 < px) (hpy : 0 < py)
    (hpz : 0 < pz) (hgs : 0 < gs) :
    ((px - gs * y / 2) ^ 2 + (py + gs * x / 2) ^ 2 + pz ^ 2) / 2 = (px ^ 2 + py ^ 2 + pz ^ 2) / 2 + gs * (x * py - y * px) / 2 + gs ^ 2 * (x ^ 2 + y ^ 2) / 8 := by
  ring

/-- For positive rho and rm, and with ε = rm²/8 − 1/rm, the squared scaled radial momentum 2ε + 2/rho − rho²/4 of the orbit perpendicular to the field factorises as (rm − rho)·(2/(rho·rm) + (rm + rho)/4). -/
theorem radial_momentum_squared_factorises_at_turning_point (rho rm : ℝ) (hrho : 0 < rho) (hrm : 0 < rm) :
    2 * (rm ^ 2 / 8 - 1 / rm) + 2 / rho - rho ^ 2 / 4 = (rm - rho) * (2 / (rho * rm) + (rm + rho) / 4) := by
  field_simp
  ring

end DiamagneticHydrogenKineticEnergyInThe
